import Mathlib

/-!
# Maxwell's effective thermal conductivity from one sphere in a shell

A filler sphere (radius a, thermal conductivity kp) sits in a concentric matrix shell (outer radius b, conductivity km); this cell has filler fraction f = a³/b³. Conduction is steady and source-free, with constant conductivities and perfect contact. With r the distance from the centre and th the polar angle, the outer surface is held at temperature G·b·cos(th), so G is the mean axial gradient. The temperature is taken as Ac·r·cos(th) in the filler and (Bc·r − bet·Bc·f·b³/r²)·cos(th) in the shell, where bet = (kp−km)/(kp+2km). Here Ac = 3km·G/Dn is the filler gradient and Bc = G/(1−bet·f) the mean matrix gradient. The effective conductivity is keff = km·Pn/Dn, with Pn = kp+2km+2f(kp−km) and Dn = kp+2km−f(kp−km). The theorems take these expressions as given, with kp, km, f, G, b and th positive and denominators nonzero.
-/

open Real

namespace MaxwellSEffectiveThermalConductivityFrom

/-- The denominator Dn equals (1−f)·kp + (2+f)·km. -/
theorem denominator_eq_weighted_sum_of_conductivities (kp km f Dn : ℝ) (hkp : 0 < kp) (hkm : 0 < km) (hf : 0 < f)
    (eDn : Dn = kp + 2 * km - f * (kp - km)) :
    Dn = (1 - f) * kp + (2 + f) * km := by
  subst eDn
  ring

/-- The gradient Ac in the filler is (1−bet) times the mean matrix gradient Bc. -/
theorem filler_gradient_eq_one_sub_beta_mul_matrix_gradient (kp km G f Dn Ac bet Bc : ℝ) (hkp : 0 < kp) (hkm : 0 < km) (hG : 0 < G) (hf : 0 < f)
    (hne : Dn ≠ 0) (hne1 : 1 - bet * f ≠ 0) (eDn : Dn = kp + 2 * km - f * (kp - km))
    (eAc : Ac = 3 * km * G / Dn) (ebet : bet = (kp - km) / (kp + 2 * km))
    (eBc : Bc = G / (1 - bet * f)) :
    Ac = (1 - bet) * Bc := by
  subst eBc ebet eAc eDn
  field_simp
  ring

/-- At r = b, the shell temperature, a uniform-gradient term plus a dipole term, equals the imposed value G·b·cos(th). -/
theorem shell_temperature_matches_outer_boundary_value (th kp km G b f : ℝ) (hth : 0 < th) (hkp : 0 < kp) (hkm : 0 < km) (hG : 0 < G)
    (hb : 0 < b) (hf : 0 < f) (hne : 1 - (kp - km) / (kp + 2 * km) * f ≠ 0) :
    (G / (1 - (kp - km) / (kp + 2 * km) * f) * b + (-((kp - km) / (kp + 2 * km))) * (G / (1 - (kp - km) / (kp + 2 * km) * f)) * f * b ^ 3 / b ^ 2) * cos th = G * b * cos th := by
  grind

/-- The filler gradient Ac and the mean matrix gradient Bc, weighted by the volume fractions f and 1−f, add up to the imposed gradient G. -/
theorem volume_weighted_gradient_eq_imposed_gradient (kp km G f Dn Ac bet Bc : ℝ) (hkp : 0 < kp) (hkm : 0 < km) (hG : 0 < G) (hf : 0 < f)
    (hne : Dn ≠ 0) (hne1 : 1 - bet * f ≠ 0) (eDn : Dn = kp + 2 * km - f * (kp - km))
    (eAc : Ac = 3 * km * G / Dn) (ebet : bet = (kp - km) / (kp + 2 * km))
    (eBc : Bc = G / (1 - bet * f)) :
    f * Ac + (1 - f) * Bc = G := by
  subst eBc ebet eAc eDn
  grind

/-- The products of conductivity and mean gradient in filler and matrix, weighted by the volume fractions f and 1−f, add up to keff·G. This sum is the mean axial heat flux with its sign reversed. -/
theorem volume_weighted_flux_eq_keff_mul_gradient (kp km G f Dn Ac bet Bc Pn keff : ℝ) (hkp : 0 < kp) (hkm : 0 < km) (hG : 0 < G)
    (hf : 0 < f) (hne : Dn ≠ 0) (hne1 : 1 - bet * f ≠ 0)
    (eDn : Dn = kp + 2 * km - f * (kp - km)) (eAc : Ac = 3 * km * G / Dn)
    (ebet : bet = (kp - km) / (kp + 2 * km)) (eBc : Bc = G / (1 - bet * f))
    (ePn : Pn = kp + 2 * km + 2 * f * (kp - km)) (ekeff : keff = km * Pn / Dn) :
    f * kp * Ac + (1 - f) * km * Bc = keff * G := by
  subst ekeff ePn eBc ebet eAc eDn
  field_simp
  ring

/-- The sum 3f·kp + (1−f)(kp+2km) equals the numerator Pn of the effective conductivity. -/
theorem numerator_eq_weighted_sum (kp km f Pn : ℝ) (hkp : 0 < kp) (hkm : 0 < km) (hf : 0 < f)
    (ePn : Pn = kp + 2 * km + 2 * f * (kp - km)) :
    3 * f * kp + (1 - f) * (kp + 2 * km) = Pn := by
  subst ePn
  ring

/-- The ratio of effective to matrix conductivity takes Maxwell's form, keff/km = (1+2·bet·f)/(1−bet·f). -/
theorem conductivity_ratio_eq_maxwell_form (kp km f bet Dn Pn keff : ℝ) (hkp : 0 < kp) (hkm : 0 < km) (hf : 0 < f) (hne : Dn ≠ 0)
    (hne1 : 1 - bet * f ≠ 0) (ebet : bet = (kp - km) / (kp + 2 * km))
    (eDn : Dn = kp + 2 * km - f * (kp - km)) (ePn : Pn = kp + 2 * km + 2 * f * (kp - km))
    (ekeff : keff = km * Pn / Dn) :
    keff / km = (1 + 2 * bet * f) / (1 - bet * f) := by
  subst ekeff ePn eDn ebet
  field_simp

/-- At filler fraction 0, the formula for the effective conductivity gives the matrix conductivity km. -/
theorem effective_conductivity_without_filler (kp km : ℝ) (hkp : 0 < kp) (hkm : 0 < km) (hne : kp + 2 * km - 0 * (kp - km) ≠ 0) :
    km * (kp + 2 * km + 2 * 0 * (kp - km)) / (kp + 2 * km - 0 * (kp - km)) = km := by
  grind

/-- At filler fraction 1, the formula for the effective conductivity gives the filler conductivity kp. -/
theorem effective_conductivity_of_pure_filler (kp km : ℝ) (hkp : 0 < kp) (hkm : 0 < km) (hne : kp + 2 * km - 1 * (kp - km) ≠ 0) :
    km * (kp + 2 * km + 2 * 1 * (kp - km)) / (kp + 2 * km - 1 * (kp - km)) = kp := by
  grind

/-- At r = b, km times the radial derivative of the shell temperature equals keff·G·cos(th). This is the inward surface heat flux of a homogeneous ball of conductivity keff in the gradient G. -/
theorem outer_surface_flux_matches_homogeneous_ball (th kp km G b f Dn Pn keff : ℝ) (hth : 0 < th) (hkp : 0 < kp) (hkm : 0 < km) (hG : 0 < G)
    (hb : 0 < b) (hf : 0 < f) (hne : Dn ≠ 0) (hne1 : 1 - (kp - km) / (kp + 2 * km) * f ≠ 0)
    (eDn : Dn = kp + 2 * km - f * (kp - km)) (ePn : Pn = kp + 2 * km + 2 * f * (kp - km))
    (ekeff : keff = km * Pn / Dn) :
    km * deriv (fun r ↦ (G / (1 - (kp - km) / (kp + 2 * km) * f) * r + (-((kp - km) / (kp + 2 * km))) * (G / (1 - (kp - km) / (kp + 2 * km) * f)) * f * b ^ 3 / r ^ 2) * cos th) b = keff * G * cos th := by
  subst ekeff ePn eDn
  have hder : HasDerivAt (fun r ↦ (G / (1 - (kp - km) / (kp + 2 * km) * f) * r + (-((kp - km) / (kp + 2 * km))) * (G / (1 - (kp - km) / (kp + 2 * km) * f)) * f * b ^ 3 / r ^ 2) * cos th) _ b :=
    (((hasDerivAt_id' _).const_mul (G / (1 - (kp - km) / (kp + 2 * km) * f))).fun_add ((hasDerivAt_const _ ((-((kp - km) / (kp + 2 * km))) * (G / (1 - (kp - km) / (kp + 2 * km) * f)) * f * b ^ 3)).fun_div ((hasDerivAt_id' _).fun_pow 2) (by positivity))).mul_const (cos th)
  rw [hder.deriv]
  field_simp
  ring

/-- At fixed f and km, the derivative of the effective conductivity with respect to kp is 9f·km²/Dn². -/
theorem deriv_effective_conductivity_wrt_filler_conductivity (kp km f Dn : ℝ) (hkp : 0 < kp) (hkm : 0 < km) (hf : 0 < f)
    (hne : kp + 2 * km - f * (kp - km) ≠ 0) (hne1 : Dn ^ 2 ≠ 0)
    (eDn : Dn = kp + 2 * km - f * (kp - km)) :
    deriv (fun kp ↦ km * (kp + 2 * km + 2 * f * (kp - km)) / (kp + 2 * km - f * (kp - km))) kp = 9 * f * km ^ 2 / Dn ^ 2 := by
  subst eDn
  have hder : HasDerivAt (fun kp ↦ km * (kp + 2 * km + 2 * f * (kp - km)) / (kp + 2 * km - f * (kp - km))) _ kp :=
    ((((hasDerivAt_id' _).add_const (2 * km)).fun_add (((hasDerivAt_id' _).sub_const km).const_mul (2 * f))).const_mul km).fun_div (((hasDerivAt_id' _).add_const (2 * km)).fun_sub (((hasDerivAt_id' _).sub_const km).const_mul f)) hne
  rw [hder.deriv]
  ring

/-- At fixed f and km, the relative sensitivity (kp/keff)·∂keff/∂kp of the effective conductivity to the filler conductivity equals 9f·kp·km/(Pn·Dn). -/
theorem relative_sensitivity_to_filler_conductivity (kp km f Dn Pn keff : ℝ) (hkp : 0 < kp) (hkm : 0 < km) (hf : 0 < f) (hne : Dn ≠ 0)
    (hne1 : keff ≠ 0) (hne2 : kp + 2 * km - f * (kp - km) ≠ 0) (hne3 : Pn * Dn ≠ 0)
    (eDn : Dn = kp + 2 * km - f * (kp - km)) (ePn : Pn = kp + 2 * km + 2 * f * (kp - km))
    (ekeff : keff = km * Pn / Dn) :
    kp * deriv (fun kp ↦ km * (kp + 2 * km + 2 * f * (kp - km)) / (kp + 2 * km - f * (kp - km))) kp / keff = 9 * f * kp * km / (Pn * Dn) := by
  subst ekeff ePn eDn
  have hder : HasDerivAt (fun kp ↦ km * (kp + 2 * km + 2 * f * (kp - km)) / (kp + 2 * km - f * (kp - km))) _ kp :=
    ((((hasDerivAt_id' _).add_const (2 * km)).fun_add (((hasDerivAt_id' _).sub_const km).const_mul (2 * f))).const_mul km).fun_div (((hasDerivAt_id' _).add_const (2 * km)).fun_sub (((hasDerivAt_id' _).sub_const km).const_mul f)) hne2
  rw [hder.deriv]
  field_simp
  ring

end MaxwellSEffectiveThermalConductivityFrom
